import Mathlib

/-!
# Edge relaxation of a stretched film strip on a mesa

A long crystalline film strip of thickness H1 and half-width W1 lies on a mesa. Far from the edges it has the tensile strain F1 > 0 in both in-plane directions, and along the strip this strain is kept everywhere. The top of the film is free, and the stress across the strip is A1 times the strain across it plus B1 times the strain along it. Below the film, the mesa shears down to the depth D1 with shear modulus G1.

X is the distance from the centre line and La = √(A1·H1·D1/G1) the edge-transfer length. The displacement across the strip, measured from the coherent position, is taken as u(X) = −(1 + B1/A1)·F1·La·sinh(X/La)/cosh(W1/La). The strain across the strip is F1 + du/dX, and sa is the stress across the strip at X.
-/

open Real

namespace EdgeRelaxationOfAStretchedFilm

/-- At the edge X = W1, the derivative of the film displacement u with respect to X is −(1 + B1/A1)·F1. -/
theorem displacement_gradient_at_edge (A1 B1 H1 D1 G1 F1 W1 : ℝ) (hA1 : 0 < A1) (hB1 : 0 < B1) (hH1 : 0 < H1) (hD1 : 0 < D1)
    (hG1 : 0 < G1) (hF1 : 0 < F1) (hW1 : 0 < W1) :
    deriv (fun X ↦ (-(1 + B1 / A1)) * F1 * √(A1 * H1 * D1 / G1) * sinh (X / √(A1 * H1 * D1 / G1)) / cosh (W1 / √(A1 * H1 * D1 / G1))) W1 = (-(1 + B1 / A1)) * F1 := by
  have hder : HasDerivAt (fun X ↦ (-(1 + B1 / A1)) * F1 * √(A1 * H1 * D1 / G1) * sinh (X / √(A1 * H1 * D1 / G1)) / cosh (W1 / √(A1 * H1 * D1 / G1))) _ W1 :=
    (((hasDerivAt_id' _).div_const (√(A1 * H1 * D1 / G1))).sinh.const_mul ((-(1 + B1 / A1)) * F1 * √(A1 * H1 * D1 / G1))).div_const (cosh (W1 / √(A1 * H1 * D1 / G1)))
  rw [hder.deriv]
  field_simp

/-- For the displacement u, the stress across the strip at X is the coherent stress (A1 + B1)·F1 times the factor 1 − cosh(X/La)/cosh(W1/La). -/
theorem stress_profile_across_strip (X A1 B1 H1 D1 G1 F1 W1 La sa : ℝ) (hX : 0 < X) (hA1 : 0 < A1) (hB1 : 0 < B1)
    (hH1 : 0 < H1) (hD1 : 0 < D1) (hG1 : 0 < G1) (hF1 : 0 < F1) (hW1 : 0 < W1)
    (eLa : La = √(A1 * H1 * D1 / G1))
    (esa : sa = A1 * (F1 + deriv (fun X ↦ (-(1 + B1 / A1)) * F1 * √(A1 * H1 * D1 / G1) * sinh (X / √(A1 * H1 * D1 / G1)) / cosh (W1 / √(A1 * H1 * D1 / G1))) X) + B1 * F1) :
    sa = (A1 + B1) * F1 * (1 - cosh (X / La) / cosh (W1 / La)) := by
  subst esa eLa
  have hder : HasDerivAt (fun X ↦ (-(1 + B1 / A1)) * F1 * √(A1 * H1 * D1 / G1) * sinh (X / √(A1 * H1 * D1 / G1)) / cosh (W1 / √(A1 * H1 * D1 / G1))) _ X :=
    (((hasDerivAt_id' _).div_const (√(A1 * H1 * D1 / G1))).sinh.const_mul ((-(1 + B1 / A1)) * F1 * √(A1 * H1 * D1 / G1))).div_const (cosh (W1 / √(A1 * H1 * D1 / G1)))
  rw [hder.deriv]
  field_simp
  ring

end EdgeRelaxationOfAStretchedFilm
